import Mathlib

/-!
# Thermal transpiration in a closed tube with velocity slip at the wall

An ideal gas flows steadily, without inertia or gravity, in a long closed tube with a temperature gradient. Thermal creep along the wall balances a Poiseuille return flow. The wall re-emits a fraction σ of molecules diffusely and reflects the rest specularly; arriving molecules carry the bulk distribution (Maxwell's premise). The translational heat flux is taken as q = −(15/4)·km·mu·Tx, and Kn ≪ 1.

Here aa is the tube radius, r the distance from the axis, mu the viscosity, pp the pressure, TT the temperature, Tx = dT/dx its axial gradient, and km = k_B/m, with m the molecular mass. The mass density is ρ = pp/(km·TT). Further, uw is the gas velocity at the wall, uc the creep velocity and zz = bb·ℓ the slip length, with bb = (2−σ)/σ and mean free path ℓ = (mu/pp)·√(π·km·TT/2). The Knudsen number is Kn = ℓ/aa.
-/

open Real

namespace ThermalTranspirationInAClosedTube

/-- Inserting the zero-net-flow pressure gradient dp/dx = 8·mu·uw/aa² into the Poiseuille profile uw − (aa² − r²)·(dp/dx)/(4·mu) gives the axial velocity uw·(2r²/aa² − 1). -/
theorem closed_tube_velocity_profile (r aa mu uw : ℝ) (hr : 0 < r) (haa : 0 < aa) (hmu : 0 < mu) (huw : 0 < uw) :
    uw - (aa ^ 2 - r ^ 2) * (8 * mu * uw / aa ^ 2) / (4 * mu) = uw * (2 * r ^ 2 / aa ^ 2 - 1) := by
  field_simp
  ring

/-- When the gas velocity at the wall equals Maxwell's creep velocity (3/4)·mu·Tx/(ρ·TT), the closed-tube pressure gradient 8·mu·uw/aa² equals 6·mu²·Tx/(ρ·TT·aa²). -/
theorem pressure_gradient_without_slip (aa mu pp km TT Tx : ℝ) (haa : 0 < aa) (hmu : 0 < mu) (hpp : 0 < pp) (hkm : 0 < km)
    (hTT : 0 < TT) (hTx : 0 < Tx) :
    8 * mu / aa ^ 2 * (3 / 4) * mu / (pp / (km * TT) * TT) * Tx = 6 * mu ^ 2 / (pp / (km * TT) * TT * aa ^ 2) * Tx := by
  ring

/-- For the heat flux q = −(15/4)·km·mu·Tx, the term −q/(5·pp) equals Maxwell's creep velocity (3/4)·mu·Tx/(ρ·TT). -/
theorem heat_flux_term_eq_creep_velocity (mu pp km TT Tx : ℝ) (hmu : 0 < mu) (hpp : 0 < pp) (hkm : 0 < km) (hTT : 0 < TT)
    (hTx : 0 < Tx) :
    15 / 4 * km * mu * Tx / (5 * pp) = 3 / 4 * mu / (pp / (km * TT) * TT) * Tx := by
  field_simp
  ring

/-- The gas velocity at the wall uw = uc/(1 + 4·zz/aa) satisfies the slip condition uw = uc + zz·(−4·uw/aa), in which −4·uw/aa is the wall shear rate of the closed-tube profile. -/
theorem reduced_wall_velocity_satisfies_slip_condition (aa uc zz : ℝ) (haa : 0 < aa) (huc : 0 < uc) (hzz : 0 < zz) :
    uc + zz * ((-4) / aa) * uc / (1 + 4 * zz / aa) = uc / (1 + 4 * zz / aa) := by
  field_simp
  ring

/-- The expression for d ln p/d ln T without slip, (TT/pp)·6·mu²/(ρ·TT·aa²), equals (12/π)·Kn². -/
theorem no_slip_log_pressure_slope_eq_twelve_div_pi_mul_knudsen_sq (aa mu pp km TT : ℝ) (haa : 0 < aa) (hmu : 0 < mu) (hpp : 0 < pp) (hkm : 0 < km)
    (hTT : 0 < TT) :
    TT / pp * 6 * mu ^ 2 / (pp / (km * TT) * TT * aa ^ 2) = 12 / π * (mu / pp * √(π * km * TT / 2) / aa) ^ 2 := by
  field_simp
  rw [Real.sq_sqrt (by positivity)]
  ring

/-- The slip factor 1/(1 + 4·bb·Kn), which multiplies the pressure gradient, has derivative −4·bb with respect to Kn at Kn = 0. -/
theorem slip_factor_derivative_at_zero_knudsen (bb : ℝ) (hbb : 0 < bb) (hne : 1 + 4 * bb * 0 ≠ 0) :
    deriv (fun Kn ↦ 1 / (1 + 4 * bb * Kn)) 0 = (-4) * bb := by
  have hder : HasDerivAt (fun Kn ↦ 1 / (1 + 4 * bb * Kn)) _ 0 :=
    (hasDerivAt_const _ 1).fun_div (((hasDerivAt_id' _).const_mul (4 * bb)).const_add 1) (by positivity)
  rw [hder.deriv]
  ring

end ThermalTranspirationInAClosedTube
